import Mathlib

/-!
# DEER form factor of an equilateral triradical: pair and combination terms

In double electron–electron resonance (DEER) on a rigid, isotropically oriented equilateral triradical, an observer spin couples weakly to two partners with dipolar angular frequencies ω₁ and ω₂. The pump inverts each partner independently with probability L. At a fixed time t, Ks is the pair kernel ⟨cos ω₁t⟩ = ⟨cos ω₂t⟩ and Ts is the combination term ⟨cos ω₁t · cos ω₂t⟩, both averaged over orientations; they enter as arbitrary real numbers. The form factor Fs = (1 − L)² + 2L(1 − L)·Ks + L²·Ts is taken as a premise. Its long-time limit is (1 − L)², so the modulation depth is L(2 − L). Further, ya = (1 − Fs)/L, and yb is the same quantity at the same time for a second pump probability Lb.
-/

open Real

namespace DeerFormFactorOfAnEquilateral

/-- For L > 0 and L ≠ 2, the normalised modulation (Fs − (1 − L)²)/(L(2 − L)) equals (1 − w)·Ks + w·Ts, where the combination term has weight w = L/(2 − L). -/
theorem normalised_modulation_mixes_pair_and_combination_terms (L Ks Ts Fs : ℝ) (hL : 0 < L) (hne : L * (2 - L) ≠ 0) (hne1 : 2 - L ≠ 0)
    (eFs : Fs = (1 - L) ^ 2 + 2 * L * (1 - L) * Ks + L ^ 2 * Ts) :
    (Fs - (1 - L) ^ 2) / (L * (2 - L)) = (1 - L / (2 - L)) * Ks + L / (2 - L) * Ts := by
  subst eFs
  field_simp
  ring

/-- For L > 0, the triradical form factor equals the square of the pair form factor 1 − L + L·Ks plus L² times the covariance Ts − Ks² of the two cosines. -/
theorem form_factor_eq_pair_form_factor_sq_add_covariance_term (L Ks Ts Fs : ℝ) (hL : 0 < L)
    (eFs : Fs = (1 - L) ^ 2 + 2 * L * (1 - L) * Ks + L ^ 2 * Ts) :
    Fs = (1 - L + L * Ks) ^ 2 + L ^ 2 * (Ts - Ks ^ 2) := by
  subst eFs
  ring

/-- The form factors at two distinct positive pump probabilities L and Lb determine the pair kernel, whatever the combination term: Ks = 1 − (Lb·ya − L·yb)/(2(Lb − L)). -/
theorem pair_kernel_from_two_pump_probabilities (L Lb Ks Ts Fs ya yb : ℝ) (hL : 0 < L) (hLb : 0 < Lb) (hne : 2 * (Lb - L) ≠ 0)
    (eFs : Fs = (1 - L) ^ 2 + 2 * L * (1 - L) * Ks + L ^ 2 * Ts) (eya : ya = (1 - Fs) / L)
    (eyb : yb = (1 - ((1 - Lb) ^ 2 + 2 * Lb * (1 - Lb) * Ks + Lb ^ 2 * Ts)) / Lb) :
    1 - (Lb * ya - L * yb) / (2 * (Lb - L)) = Ks := by
  subst eyb eya eFs
  grind

end DeerFormFactorOfAnEquilateral
